import Mathlib

/-!
# Schottky emission in a planar capacitor: field response and image charges

An oxide layer lies between two planar, ideally conducting electrodes. Electrons leave the negative electrode over a barrier that the applied field and the image force lower. With the image in the emitting electrode alone, and with temperature, permittivity and unlowered barrier independent of the field, the logarithm of the current density is a constant plus k1·√f. Here f is the magnitude of the electric field in the oxide, and k1 is the slope of the Schottky plot, √(q³/(4πε))/(k_B·T), with the elementary charge q, the high-frequency permittivity ε of the oxide and the temperature T.

With both electrodes, an electron in the oxide has an endless row of image charges. Here x is the electron's distance from the emitting electrode, d1 is the oxide thickness, and n = 1, 2, 3, … numbers the pairs of image terms n and −n.
-/

open Real

namespace SchottkyEmissionInAPlanarCapacitor

/-- The field times the derivative of the Schottky term k1·√f with respect to the field equals half of that term. -/
theorem field_mul_deriv_schottky_term_eq_half (f k1 : ℝ) (hf : 0 < f) (hk1 : 0 < k1) :
    f * deriv (fun f ↦ k1 * √f) f = k1 * √f / 2 := by
  have hder : HasDerivAt (fun f ↦ k1 * √f) _ f :=
    ((hasDerivAt_id' _).sqrt (by positivity)).const_mul k1
  rw [hder.deriv]
  grind

/-- For the image terms n and −n, the reciprocal distances from the electron to the two positive images, minus those to the two negative images, give x²/(n·d1·(n²·d1² − x²)). -/
theorem paired_image_reciprocal_distances (x d1 n : ℝ) (hx : 0 < x) (hd1 : 0 < d1) (hn : 0 < n) (hne : 2 * n * d1 - 2 * x ≠ 0)
    (hne1 : n * d1 * (n ^ 2 * d1 ^ 2 - x ^ 2) ≠ 0) :
    1 / (2 * n * d1 - 2 * x) + 1 / (2 * n * d1 + 2 * x) - 1 / (n * d1) = x ^ 2 / (n * d1 * (n ^ 2 * d1 ^ 2 - x ^ 2)) := by
  grind

end SchottkyEmissionInAPlanarCapacitor
